import Mathlib

/-!
# Hall effect in metals: two Fermi spheres, spheroidal pockets and a parabolic band

Electrons (charge −e) have a uniform relaxation time τ. In a degenerate cubic metal the weak-field Hall coefficient obeys eR_H = −12π³J₂/J₁², with Fermi-surface integrals J₁ = ∮v dS and J₂ = ∮v²H dS (v speed, H mean curvature).

An electron sphere and a hole sphere have radii ke, kh, constant speeds ve, vh and carrier densities nel, nho. Each mobility is eτ/ħ times speed/radius.

For three parabolic spheroidal electron pockets along the cube axes, et is the ratio of longitudinal to transverse mass. The Hall factor is −neR_H, with n the total electron density.

For an isotropic parabolic band of mass m in a magnetic field B along z, x and y are velocity components, (Ex, Ey, 0) is the electric field, Bs = eBτ/m, and gA is the distribution's deviation from the Fermi function f₀(ε), divided by eτ df₀/dε (ε energy).
-/

open Real

namespace HallEffectInMetalsTwoFermi

/-- For an electron sphere and a hole sphere, with J₁ = 4π(ke²·ve + kh²·vh), J₂ = 4π(ke·ve² − kh·vh²) and each density equal to radius³/(3π²), the expression −12π³J₂/J₁² equals the two-band expression for eR_H, written with ve/ke and vh/kh in place of the mobilities. -/
theorem curvature_formula_for_two_spheres_eq_two_band_formula (ke kh ve vh nel nho : ℝ) (hke : 0 < ke) (hkh : 0 < kh) (hve : 0 < ve) (hvh : 0 < vh)
    (enel : nel = ke ^ 3 / (3 * π ^ 2)) (enho : nho = kh ^ 3 / (3 * π ^ 2)) :
    (-12) * π ^ 3 * 4 * π * (ke * ve ^ 2 - kh * vh ^ 2) / (4 * π * (ke ^ 2 * ve + kh ^ 2 * vh)) ^ 2 = (nho * (vh / kh) ^ 2 - nel * (ve / ke) ^ 2) / (nel * ve / ke + nho * vh / kh) ^ 2 := by
  subst enho enel
  field_simp
  ring

/-- For a positive mass ratio et, the expression 3·et·(et + 2)/(2·et + 1)² for the Hall factor of the three spheroidal pockets equals 1 − ((et − 1)/(2·et + 1))². -/
theorem spheroidal_pocket_hall_factor_eq_one_sub_square (et : ℝ) (het : 0 < et) :
    3 * et * (et + 2) / (2 * et + 1) ^ 2 = 1 - ((et - 1) / (2 * et + 1)) ^ 2 := by
  field_simp
  ring

/-- For positive x, y, Bs, Ex and Ey, the function gA = (x(Ex − Bs·Ey) + y(Bs·Ex + Ey))/(1 + Bs²) satisfies gA = x·Ex + y·Ey + Bs(y ∂gA/∂x − x ∂gA/∂y). This is the steady Boltzmann equation of the parabolic band, to first order in the electric field and without expansion in the magnetic field. -/
theorem trial_function_solves_parabolic_band_boltzmann_equation (x y Bs Ex Ey gA : ℝ) (hx : 0 < x) (hy : 0 < y) (hBs : 0 < Bs) (hEx : 0 < Ex)
    (hEy : 0 < Ey) (egA : gA = (x * (Ex - Bs * Ey) + y * (Bs * Ex + Ey)) / (1 + Bs ^ 2)) :
    gA = x * Ex + y * Ey + Bs * (y * deriv (fun x ↦ (x * (Ex - Bs * Ey) + y * (Bs * Ex + Ey)) / (1 + Bs ^ 2)) x - x * deriv (fun y ↦ (x * (Ex - Bs * Ey) + y * (Bs * Ex + Ey)) / (1 + Bs ^ 2)) y) := by
  subst egA
  have hder1 : HasDerivAt (fun x ↦ (x * (Ex - Bs * Ey) + y * (Bs * Ex + Ey)) / (1 + Bs ^ 2)) _ x :=
    (((hasDerivAt_id' _).mul_const (Ex - Bs * Ey)).add_const (y * (Bs * Ex + Ey))).div_const (1 + Bs ^ 2)
  have hder2 : HasDerivAt (fun y ↦ (x * (Ex - Bs * Ey) + y * (Bs * Ex + Ey)) / (1 + Bs ^ 2)) _ y :=
    (((hasDerivAt_id' _).mul_const (Bs * Ex + Ey)).const_add (x * (Ex - Bs * Ey))).div_const (1 + Bs ^ 2)
  rw [hder1.deriv, hder2.deriv]
  field_simp
  ring

end HallEffectInMetalsTwoFermi
